import Mathlib

/-!
# Counting vacancy clusters in an inhibitor layer

An inhibitor covers a square lattice of adsorption sites. All sites start vacant and fill independently and irreversibly at the constant rate kk, so after dose time tt a site is vacant with probability v = exp(−kk·tt). A precursor leaks through a window: a set of mq vacant sites with an allowed shape. With cs allowed shapes, counted up to translation, the mean number of windows per site is cs·exp(−mq·kk·tt); log is the natural logarithm.

The theorems in v concern connected triples (mq = 3), with two straight and four bent shapes (cs = 6). Each triple is assigned to its middle site. A straight triple has eight neighbouring sites and a bent one seven. A vacant triple whose neighbours are all filled is an isolated hole, which has probability v³(1−v)⁸ for a given straight triple and v³(1−v)⁷ for a given bent one.
-/

open Real

namespace CountingVacancyClustersInAnInhibitor

/-- For a vacant middle site, the cases of two, three and four vacant neighbours give one, three and six windows. Weighted with their binomial probabilities and with the probability v that the middle site is vacant, these counts sum to 6v³. -/
theorem windows_per_site_summed_over_vacant_neighbours (v : ℝ) (hv : 0 < v) :
    v * (6 * v ^ 2 * (1 - v) ^ 2 + 12 * v ^ 3 * (1 - v) + 6 * v ^ 4) = 6 * v ^ 3 := by
  ring

/-- The probability v³(1−v)⁸ that a given straight triple is vacant and its eight neighbours are filled has derivative v²(1−v)⁷(3−11v) with respect to v. -/
theorem deriv_isolated_straight_triple_probability (v : ℝ) (hv : 0 < v) :
    deriv (fun v ↦ v ^ 3 * (1 - v) ^ 8) v = v ^ 2 * (1 - v) ^ 7 * (3 - 11 * v) := by
  have hder : HasDerivAt (fun v ↦ v ^ 3 * (1 - v) ^ 8) _ v :=
    ((hasDerivAt_id' _).fun_pow 3).fun_mul (((hasDerivAt_id' _).const_sub 1).fun_pow 8)
  rw [hder.deriv]
  ring

/-- The probability v³(1−v)⁷ that a given bent triple is vacant and its seven neighbours are filled has derivative v²(1−v)⁶(3−10v) with respect to v. -/
theorem deriv_isolated_bent_triple_probability (v : ℝ) (hv : 0 < v) :
    deriv (fun v ↦ v ^ 3 * (1 - v) ^ 7) v = v ^ 2 * (1 - v) ^ 6 * (3 - 10 * v) := by
  have hder : HasDerivAt (fun v ↦ v ^ 3 * (1 - v) ^ 7) _ v :=
    ((hasDerivAt_id' _).fun_pow 3).fun_mul (((hasDerivAt_id' _).const_sub 1).fun_pow 7)
  rw [hder.deriv]
  ring

/-- The logarithm of the mean number of windows per site, cs·exp(−mq·kk·tt), has derivative −mq·kk with respect to the dose time tt, independent of the number of shapes cs. -/
theorem slope_of_log_windows_per_site_in_dose_time (tt kk cs mq : ℝ) (htt : 0 < tt) (hkk : 0 < kk) (hcs : 0 < cs) (hmq : 0 < mq) :
    deriv (fun tt ↦ log (cs * exp ((-mq) * kk * tt))) tt = (-mq) * kk := by
  have hder : HasDerivAt (fun tt ↦ log (cs * exp ((-mq) * kk * tt))) _ tt :=
    (((hasDerivAt_id' _).const_mul ((-mq) * kk)).exp.const_mul cs).log (by positivity)
  rw [hder.deriv]
  field_simp

end CountingVacancyClustersInAnInhibitor
